import Mathlib

/-!
# Lattice rotation and mean strain from misfit dislocations in an isotropic medium

Straight misfit dislocations run along y in the interface z = 0 between a film and its substrate, treated as one unbounded isotropic elastic medium with shear modulus G and Poisson ratio nu. Kc = G/(2π(1 − nu)) is the prefactor of a line's stress field. The Burgers vector components are bx, in the interface and perpendicular to the line, and bz, normal to the interface.

For a line at the origin, r2 = x² + z² is the squared distance from it. The angular term of Volterra's displacement is (u_x, u_z) = (bx, bz)·arctan(x/z)/(2π), and the lattice rotation is ½(∂u_z/∂x − ∂u_x/∂z).

For a periodic row with mean spacing D, bx denotes the average over the lines. The mean stresses above the row are taken as σ_xx = 2π·Kc·bx/D and σ_zz = 0, so plane strain gives ε_xx = (1 − nu)·σ_xx/(2G).
-/

open Real

namespace LatticeRotationAndMeanStrainFrom

/-- For positive x, z, bx and bz, the angular term of Volterra's displacement contributes the lattice rotation (bx·x + bz·z)/(4π·r2). -/
theorem rotation_from_angular_term_of_volterra_displacement (x z bx bz r2 : ℝ) (hx : 0 < x) (hz : 0 < z) (hbx : 0 < bx) (hbz : 0 < bz)
    (er2 : r2 = x ^ 2 + z ^ 2) :
    (deriv (fun x ↦ bz * arctan (x / z)) x - deriv (fun z ↦ bx * arctan (x / z)) z) / (4 * π) = (bx * x + bz * z) / (4 * π * r2) := by
  subst er2
  have hder1 : HasDerivAt (fun x ↦ bz * arctan (x / z)) _ x :=
    ((hasDerivAt_id' _).div_const z).arctan.const_mul bz
  have hder2 : HasDerivAt (fun z ↦ bx * arctan (x / z)) _ z :=
    ((hasDerivAt_const _ x).fun_div (hasDerivAt_id' _) (by positivity)).arctan.const_mul bx
  rw [hder1.deriv, hder2.deriv]
  field_simp
  ring

/-- For positive G, bx and nu, with nu ≠ 1, the plane-strain factor (1 − nu)/(2G) times 2π·Kc·bx, which is D times the mean stress σ_xx above the row, equals bx/2. -/
theorem plane_strain_compliance_times_row_stress_eq_half_bx (G bx nu Kc : ℝ) (hG : 0 < G) (hbx : 0 < bx) (hnu : 0 < nu) (hne : 2 * π * (1 - nu) ≠ 0)
    (eKc : Kc = G / (2 * π * (1 - nu))) :
    (1 - nu) / (2 * G) * 2 * π * Kc * bx = bx / 2 := by
  subst eKc
  grind

end LatticeRotationAndMeanStrainFrom
